import Mathlib

/-!
# Precompensating next-line interference in a memory block

The word lines of a memory block are programmed once each, one after another. Programming a line raises the read threshold voltage of the line before it by q times the programmed rise, where q is the dimensionless next-line coupling, the same for all neighbours. Nothing else shifts a line after its programming. A line's final rise, counted from its threshold just before its own programming, is thus its programmed rise plus q times its successor's. To reach the common target final rise amp, a line whose successor is programmed by y must be programmed by amp − q·y. The last line has no successor, so it reaches the target when programmed by amp; ystart denotes an arbitrary programmed rise given to it instead. The rule's fixed point is amp/(1 + q). The theorems take q, amp and ystart positive.
-/

open Real

namespace PrecompensatingNextLineInterferenceInA

/-- Applying the rule y ↦ amp − q·y four times, starting from amp on the last line, gives the programmed rise amp·(1 − (−q)⁵)/(1 + q) for the line four before the last. -/
theorem programmed_rise_four_lines_before_last (q amp : ℝ) (hq : 0 < q) (hamp : 0 < amp) :
    amp - q * (amp - q * (amp - q * (amp - q * amp))) = amp * (1 - (-q) ^ 5) / (1 + q) := by
  field_simp
  ring

/-- If the last line is programmed by ystart, three applications of the rule y ↦ amp − q·y give, for the line three before the last, the fixed point amp/(1 + q) plus (−q)³ times the deviation of ystart from that fixed point. -/
theorem deviation_from_fixed_point_three_lines_before_last (q amp ystart : ℝ) (hq : 0 < q) (hamp : 0 < amp) (hystart : 0 < ystart) :
    amp - q * (amp - q * (amp - q * ystart)) = amp / (1 + q) + (-q) ^ 3 * (ystart - amp / (1 + q)) := by
  field_simp
  ring

end PrecompensatingNextLineInterferenceInA
